import Mathlib

/-!
# Energy balance of an interface crack running into a crack-stop

Two bonded plates are held apart at their edge by a fixed opening d, and a straight crack of length a, measured from the edge, runs inward along the interface. The separated parts are two equal elastic beams, clamped at the crack front and free of moment at the edge. Toughness is energy per interface area, independent of crack speed; g is that of the dielectric.

The crack starts at length r, where the static energy release rate is n·g, and x is the crack length divided by r. A stop of width w begins at distance q from the edge.

In release_rate_from_bending_stiffness, k is the plane-strain modulus and s the beam thickness. In pad_cell_energy_follows_area_fraction, k is the toughness of the copper bond, s the side of the square copper pads and p their pitch in both directions.
-/

open Real

namespace EnergyBalanceOfAnInterfaceCrack

/-- The cubic deflection profile of one beam, evaluated at the edge, a distance a from the crack front, gives half the opening d. -/
theorem edge_deflection_is_half_opening (a d : ℝ) (ha : 0 < a) (hd : 0 < d) :
    d * (3 * a * a ^ 2 - a ^ 3) / (4 * a ^ 3) = d / 2 := by
  field_simp
  ring

/-- With the bending stiffness B = k·s³/12, the static energy release rate 9·B·d²/(4·a⁴) equals 3·k·s³·d²/(16·a⁴). -/
theorem release_rate_from_bending_stiffness (a d k s : ℝ) (ha : 0 < a) (hd : 0 < d) (hk : 0 < k) (hs : 0 < s) :
    9 * (k * s ^ 3 / 12) * d ^ 2 / (4 * a ^ 4) = 3 * k * s ^ 3 * d ^ 2 / (16 * a ^ 4) := by
  ring

/-- In plain dielectric, the static energy release since the start minus the fracture energy, in units of g·r, equals (x − 1)·(n·(x² + x + 1) − 3·x³)/(3·x³). -/
theorem surplus_in_dielectric_factored (x n : ℝ) (hx : 0 < x) (hn : 0 < n) :
    n / 3 * (1 - 1 / x ^ 3) - (x - 1) = (x - 1) * (n * (x ^ 2 + x + 1) - 3 * x ^ 3) / (3 * x ^ 3) := by
  field_simp
  ring

/-- The demand on the stop is the static energy release up to its far side minus the fracture energy spent in the dielectric before it. Its derivative with respect to the entrance position q, at fixed width w, is the static energy release rate at the far side minus the dielectric toughness. -/
theorem deriv_demand_wrt_stop_entrance (n g r q w : ℝ) (hn : 0 < n) (hg : 0 < g) (hr : 0 < r) (hq : 0 < q) (hw : 0 < w) :
    deriv (fun q ↦ n * g * r ^ 4 * (1 / r ^ 3 - 1 / (q + w) ^ 3) / 3 - g * (q - r)) q = n * g * r ^ 4 / (q + w) ^ 4 - g := by
  have hder : HasDerivAt (fun q ↦ n * g * r ^ 4 * (1 / r ^ 3 - 1 / (q + w) ^ 3) / 3 - g * (q - r)) _ q :=
    (((((hasDerivAt_const _ 1).fun_div (((hasDerivAt_id' _).add_const w).fun_pow 3) (by positivity)).const_sub (1 / r ^ 3)).const_mul (n * g * r ^ 4)).div_const 3).fun_sub (((hasDerivAt_id' _).sub_const r).const_mul g)
  rw [hder.deriv]
  field_simp
  ring

/-- If the front cuts copper along a fraction s/p of its length over a distance s, and only dielectric over the remaining p − s, the fracture energy for one cell, per unit length of front, is p times a mean toughness. In this mean, copper is weighted by its area fraction s²/p². -/
theorem pad_cell_energy_follows_area_fraction (g k s p : ℝ) (hg : 0 < g) (hk : 0 < k) (hs : 0 < s) (hp : 0 < p) :
    s * (g + (k - g) * s / p) + (p - s) * g = p * (g + (k - g) * s ^ 2 / p ^ 2) := by
  field_simp
  ring

end EnergyBalanceOfAnInterfaceCrack
